import Mathlib

/-!
# Survival probability of two coupled decaying states at an exceptional point

Two states |1⟩ and |2⟩ are coupled to each other, and each decays into its own flat, initially empty continuum, with widths Γ₁ > Γ₂ (ħ = 1). The system is at the exceptional point: the two energies are equal and the coupling has magnitude (Γ₁ − Γ₂)/4. It starts in |1⟩ at time zero.

In the theorems, tt > 0 is the time, Gm = (Γ₁ + Γ₂)/2 is the mean width and gg = (Γ₁ − Γ₂)/4, so that Γ₁ = Gm + 2·gg and Γ₂ = Gm − 2·gg. Q1 and Q2 are the probabilities of finding the system in |1⟩ and |2⟩. Their forms are taken as hypotheses: Q1 = exp(−Gm·tt)(1 − gg·tt)² and Q2 = exp(−Gm·tt)(gg·tt)². The sum Q1 + Q2 is the survival probability, and deriv is its derivative with respect to tt.
-/

open Real

namespace SurvivalProbabilityOfTwoCoupledDecaying

/-- The time derivative of the survival probability Q1 + Q2 equals −Γ₁·Q1 − Γ₂·Q2, where Γ₁ = Gm + 2·gg and Γ₂ = Gm − 2·gg are the widths of the two states. -/
theorem survival_probability_derivative_eq_neg_width_weighted_sum (gg tt Gm Q1 Q2 : ℝ) (hgg : 0 < gg) (htt : 0 < tt) (hGm : 0 < Gm)
    (eQ1 : Q1 = exp ((-Gm) * tt) * (1 - gg * tt) ^ 2)
    (eQ2 : Q2 = exp ((-Gm) * tt) * (gg * tt) ^ 2) :
    deriv (fun tt ↦ exp ((-Gm) * tt) * (1 - gg * tt) ^ 2 + exp ((-Gm) * tt) * (gg * tt) ^ 2) tt = (-(Gm + 2 * gg)) * Q1 - (Gm - 2 * gg) * Q2 := by
  subst eQ2 eQ1
  have hder : HasDerivAt (fun tt ↦ exp ((-Gm) * tt) * (1 - gg * tt) ^ 2 + exp ((-Gm) * tt) * (gg * tt) ^ 2) _ tt :=
    (((hasDerivAt_id' _).const_mul (-Gm)).exp.fun_mul ((((hasDerivAt_id' _).const_mul gg).const_sub 1).fun_pow 2)).fun_add (((hasDerivAt_id' _).const_mul (-Gm)).exp.fun_mul (((hasDerivAt_id' _).const_mul gg).fun_pow 2))
  rw [hder.deriv]
  ring

/-- The instantaneous decay rate, minus the time derivative of the survival probability divided by that probability, equals Gm + 2·gg·(1 − 2·gg·tt)/(1 − 2·gg·tt + 2·gg²·tt²). Both denominators are assumed nonzero. -/
theorem instantaneous_decay_rate_at_exceptional_point (gg tt Gm Q1 Q2 : ℝ) (hgg : 0 < gg) (htt : 0 < tt) (hGm : 0 < Gm) (hne : Q1 + Q2 ≠ 0)
    (hne1 : 1 - 2 * gg * tt + 2 * gg ^ 2 * tt ^ 2 ≠ 0)
    (eQ1 : Q1 = exp ((-Gm) * tt) * (1 - gg * tt) ^ 2)
    (eQ2 : Q2 = exp ((-Gm) * tt) * (gg * tt) ^ 2) :
    (-deriv (fun tt ↦ exp ((-Gm) * tt) * (1 - gg * tt) ^ 2 + exp ((-Gm) * tt) * (gg * tt) ^ 2) tt) / (Q1 + Q2) = Gm + 2 * gg * (1 - 2 * gg * tt) / (1 - 2 * gg * tt + 2 * gg ^ 2 * tt ^ 2) := by
  subst eQ2 eQ1
  have hder : HasDerivAt (fun tt ↦ exp ((-Gm) * tt) * (1 - gg * tt) ^ 2 + exp ((-Gm) * tt) * (gg * tt) ^ 2) _ tt :=
    (((hasDerivAt_id' _).const_mul (-Gm)).exp.fun_mul ((((hasDerivAt_id' _).const_mul gg).const_sub 1).fun_pow 2)).fun_add (((hasDerivAt_id' _).const_mul (-Gm)).exp.fun_mul (((hasDerivAt_id' _).const_mul gg).fun_pow 2))
  rw [hder.deriv]
  grind

end SurvivalProbabilityOfTwoCoupledDecaying
